import Mathlib

/-!
# Pairing of dissolved oxygen in silicon by diffusion-limited capture

Oxygen atoms in silicon, initially uniform and uncorrelated, diffuse independently in an unbounded, isotropic medium. Two atoms bind irreversibly into an inert dimer when their centres first come within a capture distance. Capture by third atoms is treated in mean field. In this model the concentration C of unpaired atoms obeys dC/dt = −kC², with k = 8π·Rs·Ds·(1 + Rs/√(2π·Ds·ts)), which tends to 8π·Rs·Ds at long times. The dilute limit, √(Cs·Rs³) → 0, uses this constant value. The theorems verify that explicit concentration curves satisfy the rate equations.

Rs is the centre-to-centre capture distance, Ds the diffusion coefficient of a single atom relative to the crystal, ts the time, and Cs the initial number of unpaired atoms per unit volume. All four are positive. Derivatives are taken with respect to ts.
-/

open Real

namespace PairingOfDissolvedOxygenInSilicon

/-- The unpaired concentration C = 1/(1/Cs + 8π·Rs·Ds·ts + 8·Rs²·√(2π·Ds·ts)) has time derivative −kC², with the time-dependent rate coefficient k = 8π·Rs·Ds·(1 + Rs/√(2π·Ds·ts)). -/
theorem concentration_with_transient_satisfies_rate_equation (Rs Ds ts Cs : ℝ) (hRs : 0 < Rs) (hDs : 0 < Ds) (hts : 0 < ts) (hCs : 0 < Cs) :
    deriv (fun ts ↦ 1 / (1 / Cs + 8 * π * Rs * Ds * ts + 8 * Rs ^ 2 * √(2 * π * Ds * ts))) ts = (-8) * π * Rs * Ds * (1 + Rs / √(2 * π * Ds * ts)) / (1 / Cs + 8 * π * Rs * Ds * ts + 8 * Rs ^ 2 * √(2 * π * Ds * ts)) ^ 2 := by
  have hder : HasDerivAt (fun ts ↦ 1 / (1 / Cs + 8 * π * Rs * Ds * ts + 8 * Rs ^ 2 * √(2 * π * Ds * ts))) _ ts :=
    (hasDerivAt_const _ 1).fun_div ((((hasDerivAt_id' _).const_mul (8 * π * Rs * Ds)).const_add (1 / Cs)).fun_add ((((hasDerivAt_id' _).const_mul (2 * π * Ds)).sqrt (by positivity)).const_mul (8 * Rs ^ 2))) (by positivity)
  rw [hder.deriv]
  ring

/-- The dilute-limit concentration of unpaired atoms, C = Cs/(1 + 8π·Rs·Ds·Cs·ts), has time derivative −8π·Rs·Ds·C². -/
theorem dilute_concentration_satisfies_second_order_rate_law (Rs Ds ts Cs : ℝ) (hRs : 0 < Rs) (hDs : 0 < Ds) (hts : 0 < ts) (hCs : 0 < Cs) :
    deriv (fun ts ↦ Cs / (1 + 8 * π * Rs * Ds * Cs * ts)) ts = (-8) * π * Rs * Ds * (Cs / (1 + 8 * π * Rs * Ds * Cs * ts)) ^ 2 := by
  have hder : HasDerivAt (fun ts ↦ Cs / (1 + 8 * π * Rs * Ds * Cs * ts)) _ ts :=
    (hasDerivAt_const _ Cs).fun_div (((hasDerivAt_id' _).const_mul (8 * π * Rs * Ds * Cs)).const_add 1) (by positivity)
  rw [hder.deriv]
  field_simp
  ring

/-- The dilute-limit dimer concentration P = (Cs/2)·ts/(τ + ts), with τ = 1/(8π·Rs·Ds·Cs), has time derivative 4π·Rs·Ds·C², where C = Cs/(1 + 8π·Rs·Ds·Cs·ts) is the unpaired concentration. -/
theorem dilute_dimer_formation_rate (Rs Ds ts Cs : ℝ) (hRs : 0 < Rs) (hDs : 0 < Ds) (hts : 0 < ts) (hCs : 0 < Cs) :
    deriv (fun ts ↦ Cs / 2 * ts / (1 / (8 * π * Rs * Ds * Cs) + ts)) ts = 4 * π * Rs * Ds * (Cs / (1 + 8 * π * Rs * Ds * Cs * ts)) ^ 2 := by
  have hder : HasDerivAt (fun ts ↦ Cs / 2 * ts / (1 / (8 * π * Rs * Ds * Cs) + ts)) _ ts :=
    ((hasDerivAt_id' _).const_mul (Cs / 2)).fun_div ((hasDerivAt_id' _).const_add (1 / (8 * π * Rs * Ds * Cs))) (by positivity)
  rw [hder.deriv]
  field_simp
  ring

end PairingOfDissolvedOxygenInSilicon
